import Mathlib

/-!
# Resistance and blocking voltage of a punch-through drift region

A uniformly doped, one-dimensional MOSFET drift layer of thickness W blocks the whole voltage V. Its permittivity eps, electron mobility mu and critical field Ec are constants. When blocking, the layer is fully depleted and the field falls linearly from Ec at the junction, which fixes the doping. In the on-state the layer is undepleted, with all donors ionised. Its resistance times area is then R = W³/(2·eps·mu·(Ec·W − V)), for 1 < Ec·W/V ≤ 2. R is lowest at W = 3V/(2Ec); at W = 2V/Ec the field just reaches zero at the substrate (non-punch-through design).

A layer optimised for voltage V₀, with resistance R₀, is adapted to voltage V, with u = V/V₀. Choosing thickness and doping again gives R/R₀ = u². Changing only the doping gives R/R₀ = 1/(3 − 2u), for 3/4 ≤ u < 3/2.
-/

open Real

namespace ResistanceAndBlockingVoltageOfA

/-- At fixed blocking voltage, the derivative of the drift resistance R with respect to the thickness W is W²(2·Ec·W − 3V)/(2·eps·mu·(Ec·W − V)²), provided Ec·W ≠ V. -/
theorem drift_resistance_derivative_in_thickness (V Ec eps mu W : ℝ) (hV : 0 < V) (hEc : 0 < Ec) (heps : 0 < eps) (hmu : 0 < mu)
    (hW : 0 < W) (hne : 2 * eps * mu * (Ec * W - V) ≠ 0)
    (hne1 : 2 * eps * mu * (Ec * W - V) ^ 2 ≠ 0) :
    deriv (fun W ↦ W ^ 3 / (2 * eps * mu * (Ec * W - V))) W = W ^ 2 * (2 * Ec * W - 3 * V) / (2 * eps * mu * (Ec * W - V) ^ 2) := by
  have hder : HasDerivAt (fun W ↦ W ^ 3 / (2 * eps * mu * (Ec * W - V))) _ W :=
    ((hasDerivAt_id' _).fun_pow 3).fun_div ((((hasDerivAt_id' _).const_mul Ec).sub_const V).const_mul (2 * eps * mu)) hne
  rw [hder.deriv]
  field_simp
  ring

/-- At the thickness W = 3V/(2Ec) of the optimal punch-through design, the drift resistance equals 27V²/(8·eps·mu·Ec³). -/
theorem drift_resistance_at_optimal_thickness (V Ec eps mu : ℝ) (hV : 0 < V) (hEc : 0 < Ec) (heps : 0 < eps) (hmu : 0 < mu)
    (hne : 2 * eps * mu * (Ec * (3 * V / (2 * Ec)) - V) ≠ 0) :
    (3 * V / (2 * Ec)) ^ 3 / (2 * eps * mu * (Ec * (3 * V / (2 * Ec)) - V)) = 27 * V ^ 2 / (8 * eps * mu * Ec ^ 3) := by
  field_simp
  ring

/-- At the non-punch-through thickness W = 2V/Ec, the drift resistance equals 4V²/(eps·mu·Ec³). -/
theorem drift_resistance_at_non_punch_through_thickness (V Ec eps mu : ℝ) (hV : 0 < V) (hEc : 0 < Ec) (heps : 0 < eps) (hmu : 0 < mu)
    (hne : 2 * eps * mu * (Ec * (2 * V / Ec) - V) ≠ 0) :
    (2 * V / Ec) ^ 3 / (2 * eps * mu * (Ec * (2 * V / Ec) - V)) = 4 * V ^ 2 / (eps * mu * Ec ^ 3) := by
  field_simp
  ring

/-- The resistance 27V²/(8·eps·mu·Ec³) of the optimal punch-through design is 27/32 of the non-punch-through resistance 4V²/(eps·mu·Ec³). -/
theorem optimal_to_non_punch_through_resistance_ratio (V Ec eps mu : ℝ) (hV : 0 < V) (hEc : 0 < Ec) (heps : 0 < eps) (hmu : 0 < mu) :
    27 * V ^ 2 / (8 * eps * mu * Ec ^ 3) / (4 * V ^ 2 / (eps * mu * Ec ^ 3)) = 27 / 32 := by
  field_simp
  ring

/-- The relative resistance 1/(3 − 2u) at fixed thickness minus the relative resistance u² after a full redesign equals (1 − u)²(1 + 2u)/(3 − 2u). -/
theorem fixed_thickness_minus_full_redesign_resistance (u : ℝ) (hu : 0 < u) (hne : 3 - 2 * u ≠ 0) :
    1 / (3 - 2 * u) - u ^ 2 = (1 - u) ^ 2 * (1 + 2 * u) / (3 - 2 * u) := by
  field_simp
  ring

end ResistanceAndBlockingVoltageOfA
